import Mathlib

/-!
# Completed squares in the inverse shot-noise variance of a grating edge

A resist records the grating image I(x) = I₀(1 + V cos kx), with mean intensity I₀, visibility 0 < V < 1 and k equal to 2π divided by the pitch. Absorbed photons are Poisson distributed. The resist switches where the count in a small averaging window passes the threshold count N_t; n₀ is the mean count in the window where the intensity is I₀.

In the theorems, u = N_t/n₀ is the threshold intensity divided by I₀, and s = √(1 − V²). The linearised variance σ² of the edge position satisfies 1/σ² = n₀k²[2 − (u + s²/u)]. With n₀ = N_t/u, this becomes 1/σ² = N_t k²[2/u − 1 − s²/u²]. The first form is used at fixed incident dose, the second at fixed threshold count.
-/

open Real

namespace CompletedSquaresInTheInverseShot

/-- The term u + s²/u, which is subtracted from 2 in the fixed-dose form of the inverse edge variance, equals 2s plus (u − s)²/u. -/
theorem fixed_dose_term_complete_square (u s : ℝ) (hu : 0 < u) (hs : 0 < s) :
    u + s ^ 2 / u = 2 * s + (u - s) ^ 2 / u := by
  field_simp
  ring

/-- The factor 2/u − 1 − s²/u² of the inverse edge variance at fixed threshold count equals (1 − s²)/s² minus s² times the square of 1/u − 1/s². -/
theorem fixed_threshold_count_factor_complete_square (u s : ℝ) (hu : 0 < u) (hs : 0 < s) :
    2 / u - 1 - s ^ 2 / u ^ 2 = (1 - s ^ 2) / s ^ 2 - s ^ 2 * (1 / u - 1 / s ^ 2) ^ 2 := by
  field_simp
  ring

end CompletedSquaresInTheInverseShot
